import Mathlib

/-!
# Difference-phonon absorption near branch crossings in a crystal

In a crystal, an electric field E₀ cos(ωt) is absorbed by moving phonons from one branch to a higher one at the same wavevector. The gap Δ is the difference of the two angular frequencies. Near a place where the branches meet, Δ² = Σ vᵢ²kᵢ² is assumed, where kᵢ are distances from it in wavevector space and vᵢ are the slopes of the gap. Wavevectors are counted with density 1/(2π)³ per crystal volume. Damping enters through a single relaxation rate Γ.

In golden_rule_prefactor_eq_pi, p is ω and q is E₀. In the three theorems on the density of pairs, x is the gap Δ up to which phonon pairs are counted, p is v₁ and q is v₂. In the last theorem, x is Δ, q is ω and g is Γ.
-/

open Real

namespace DifferencePhononAbsorptionNearBranchCrossings

/-- The golden-rule factor ω · 2π · E₀²/4, divided by the factor ωE₀²/2 from the absorbed power, equals π. -/
theorem golden_rule_prefactor_eq_pi (p q : ℝ) (hp : 0 < p) (hq : 0 < q) :
    p * 2 * π * (q ^ 2 / 4) / (p * q ^ 2 / 2) = π := by
  field_simp
  ring

/-- For branches that meet on a surface, the derivative of the pair count per unit area with respect to the gap is 1/(4π³v₁). -/
theorem pair_density_per_area_of_crossing_surface (x p : ℝ) (hx : 0 < x) (hp : 0 < p) :
    deriv (fun x ↦ 2 * x / p / (2 * π) ^ 3) x = 1 / (4 * π ^ 3 * p) := by
  have hder : HasDerivAt (fun x ↦ 2 * x / p / (2 * π) ^ 3) _ x :=
    (((hasDerivAt_id' _).const_mul 2).div_const p).div_const ((2 * π) ^ 3)
  rw [hder.deriv]
  ring

/-- For branches that meet on a line, the derivative of the pair count per unit length with respect to the gap is Δ/(4π²v₁v₂). -/
theorem pair_density_per_length_of_crossing_line (x p q : ℝ) (hx : 0 < x) (hp : 0 < p) (hq : 0 < q) :
    deriv (fun x ↦ π * x ^ 2 / (p * q) / (2 * π) ^ 3) x = x / (4 * π ^ 2 * p * q) := by
  have hder : HasDerivAt (fun x ↦ π * x ^ 2 / (p * q) / (2 * π) ^ 3) _ x :=
    ((((hasDerivAt_id' _).fun_pow 2).const_mul π).div_const (p * q)).div_const ((2 * π) ^ 3)
  rw [hder.deriv]
  field_simp
  ring

/-- For branches that meet at a point, the derivative of the pair count with respect to the gap, multiplied by v₁v₂v₃, is Δ²/(2π²). -/
theorem scaled_pair_density_at_crossing_point (x : ℝ) (hx : 0 < x) :
    deriv (fun x ↦ 4 * π * x ^ 3 / 3 / (2 * π) ^ 3) x = x ^ 2 / (2 * π ^ 2) := by
  have hder : HasDerivAt (fun x ↦ 4 * π * x ^ 3 / 3 / (2 * π) ^ 3) _ x :=
    ((((hasDerivAt_id' _).fun_pow 3).const_mul (4 * π)).div_const 3).div_const ((2 * π) ^ 3)
  rw [hder.deriv]
  field_simp
  ring

/-- The given combination of a logarithm and two arctangents has as its derivative with respect to Δ the product of Δ and two added Lorentzians, centred at ω and −ω with half-width Γ. -/
theorem deriv_antiderivative_of_gap_times_lorentzians (x q g : ℝ) (hx : 0 < x) (hq : 0 < q) (hg : 0 < g) (hne : (x - q) ^ 2 + g ^ 2 ≠ 0) :
    deriv (fun x ↦ g / 2 * log (((x - q) ^ 2 + g ^ 2) * ((x + q) ^ 2 + g ^ 2)) + q * arctan ((x - q) / g) - q * arctan ((x + q) / g)) x = x * (g / ((x - q) ^ 2 + g ^ 2) + g / ((x + q) ^ 2 + g ^ 2)) := by
  have hder : HasDerivAt (fun x ↦ g / 2 * log (((x - q) ^ 2 + g ^ 2) * ((x + q) ^ 2 + g ^ 2)) + q * arctan ((x - q) / g) - q * arctan ((x + q) / g)) _ x :=
    ((((((((hasDerivAt_id' _).sub_const q).fun_pow 2).add_const (g ^ 2)).fun_mul ((((hasDerivAt_id' _).add_const q).fun_pow 2).add_const (g ^ 2))).log (by positivity)).const_mul (g / 2)).fun_add ((((hasDerivAt_id' _).sub_const q).div_const g).arctan.const_mul q)).fun_sub ((((hasDerivAt_id' _).add_const q).div_const g).arctan.const_mul q)
  rw [hder.deriv]
  field_simp
  ring

end DifferencePhononAbsorptionNearBranchCrossings
